import Mathlib

/-!
# Barrier distribution and reaction front in interface-state build-up

At the oxide interface of a model 4H-SiC MOSFET held at constant temperature T, precursors turn into interface states by independent, irreversible first-order reactions. They share the attempt frequency ν, and their barriers E are distributed so that the fraction with barriers up to E is 1/(1 + exp(−(E − E_m)/s)), where E_m is the median barrier and s > 0 an energy that sets the width. After a stress time t > 0, the fraction of precursors with barrier E that have not reacted is exp(−νt·exp(−E/(k_B T))), where k_B is Boltzmann's constant. The demarcation energy is E_d = k_B T ln(νt).

The symbols are v = (E − E_m)/s, the barrier minus the median barrier in units of s, and u = (E − E_d)/(k_B T), the barrier minus the demarcation energy in units of k_B T.
-/

open Real

namespace BarrierDistributionAndReactionFrontIn

/-- The fraction of precursors with barriers up to E, 1/(1 + exp(−v)), has the derivative exp(v)/(1 + exp(v))² with respect to v. -/
theorem deriv_cumulative_barrier_fraction (v : ℝ) :
    deriv (fun v ↦ 1 / (1 + exp (-v))) v = exp v / (1 + exp v) ^ 2 := by
  have hder : HasDerivAt (fun v ↦ 1 / (1 + exp (-v))) _ v :=
    (hasDerivAt_const _ 1).fun_div ((hasDerivAt_id' _).fun_neg.exp.const_add 1) (by positivity)
  rw [hder.deriv]
  simp only [Real.exp_add, Real.exp_sub, Real.exp_neg]
  field_simp
  ring

/-- The unreacted fraction of precursors with a given barrier, written as exp(−exp(−u)), has the derivative exp(−u − exp(−u)) with respect to u. -/
theorem deriv_unreacted_fraction (u : ℝ) :
    deriv (fun u ↦ exp (-exp (-u))) u = exp ((-u) - exp (-u)) := by
  have hder : HasDerivAt (fun u ↦ exp (-exp (-u))) _ u :=
    (hasDerivAt_id' _).fun_neg.exp.fun_neg.exp
  rw [hder.deriv]
  simp only [Real.exp_add, Real.exp_sub, Real.exp_neg]
  field_simp

end BarrierDistributionAndReactionFrontIn
